import Mathlib

/-!
# Hansen distance between a binary solvent blend and a polymer

Solvents A and B are blended for a polymer P; f is the volume fraction of A before mixing. Each Hansen parameter of the blend (dispersion δD, polar δP, hydrogen bonding δH) is assumed to be the volume-weighted mean. The squared Hansen distance between blend and polymer is R² = 4(ΔδD)² + (ΔδP)² + (ΔδH)².

With all three substances sharing δP, R² = 4(f·ad − pd)² + (f·ah − ph)². Here ad and ah are δD and δH of A minus those of B; pd and ph are δD and δH of P minus those of B. The symbol ssym denotes (4·ad·pd + ah·ph)/(4·ad² + ah²).

If the substances differ in only one parameter, ah and ph denote its corresponding differences, w is its weight, and R² = w(f·ah − ph)². The theorems do not restrict f or ssym to [0, 1].
-/

open Real

namespace HansenDistanceBetweenABinarySolvent

/-- When the substances differ in one parameter only, with weight w > 0 and ah ≠ 0, the derivative of the squared Hansen distance with respect to the volume fraction f is 2·w·ah²·(f − ph/ah). -/
theorem one_parameter_sq_distance_deriv (f ah ph w : ℝ) (hw : 0 < w) (hne : ah ≠ 0) :
    deriv (fun f ↦ w * (f * ah - ph) ^ 2) f = 2 * w * ah ^ 2 * (f - ph / ah) := by
  have hder : HasDerivAt (fun f ↦ w * (f * ah - ph) ^ 2) _ f :=
    ((((hasDerivAt_id' _).mul_const ah).sub_const ph).fun_pow 2).const_mul w
  rw [hder.deriv]
  field_simp
  ring

/-- In the two-parameter model with 4·ad² + ah² ≠ 0, the derivative of the squared Hansen distance with respect to the volume fraction f is 2(4·ad² + ah²)(f − ssym). -/
theorem two_parameter_sq_distance_deriv (f ad ah pd ph ssym : ℝ) (hne : 4 * ad ^ 2 + ah ^ 2 ≠ 0)
    (essym : ssym = (4 * ad * pd + ah * ph) / (4 * ad ^ 2 + ah ^ 2)) :
    deriv (fun f ↦ 4 * (f * ad - pd) ^ 2 + (f * ah - ph) ^ 2) f = 2 * (4 * ad ^ 2 + ah ^ 2) * (f - ssym) := by
  subst essym
  have hder : HasDerivAt (fun f ↦ 4 * (f * ad - pd) ^ 2 + (f * ah - ph) ^ 2) _ f :=
    (((((hasDerivAt_id' _).mul_const ad).sub_const pd).fun_pow 2).const_mul 4).fun_add ((((hasDerivAt_id' _).mul_const ah).sub_const ph).fun_pow 2)
  rw [hder.deriv]
  field_simp
  ring

/-- In the two-parameter model with 4·ad² + ah² ≠ 0, the squared Hansen distance at f = ssym equals 4(ad·ph − ah·pd)²/(4·ad² + ah²). -/
theorem two_parameter_sq_distance_at_stationary_fraction (ad ah pd ph ssym : ℝ) (hne : 4 * ad ^ 2 + ah ^ 2 ≠ 0)
    (essym : ssym = (4 * ad * pd + ah * ph) / (4 * ad ^ 2 + ah ^ 2)) :
    4 * (ssym * ad - pd) ^ 2 + (ssym * ah - ph) ^ 2 = 4 * (ad * ph - ah * pd) ^ 2 / (4 * ad ^ 2 + ah ^ 2) := by
  subst essym
  field_simp
  ring

end HansenDistanceBetweenABinarySolvent
